import Mathlib

/-!
# Open probability of a pad under a conductive adhesive: scaled-particle identities

Conductive particles form a uniform equilibrium monolayer of hard discs with radius r, coverage y and number density n = y/(πr²). A circular pad of radius a is open if no particle centre lies on it. In the scaled-particle approximation, a test disc of radius s ≥ 0 fits with probability exp(−w(s)), where the insertion work in units of kT is

w(s) = −log(1−y) + 2πnrs/(1−y) + πnZs²,

and Z = p/(nkT), with p the two-dimensional pressure. The excess chemical potential is w(r). The Gibbs–Duhem relation d(yZ)/dy = 1 + y·dw(r)/dy, with zero pressure at y = 0, gives Z = 1/(1−y)².

A test disc excludes centres from a circle of radius r + s, so for a ≥ r the open probability is exp(−wgood), with wgood = w(a−r). The mistaken choice wbad = w(a) also counts particles merely overhanging the pad as contacts.
-/

open Real

namespace OpenProbabilityOfAPadUnder

/-- With f(y) = −log(1−y) + 2y/(1−y), the excess chemical potential without its term yZ, the expression (1 + y·f′(y))/(1−y) that the Gibbs–Duhem relation gives for d(yZ)/dy equals (1+y)/(1−y)³. -/
theorem gibbs_duhem_pressure_slope_expression (y : ℝ) (hy : 0 < y) (hne : 1 - y ≠ 0) (hne1 : (1 - y) ^ 3 ≠ 0) :
    (1 + y * deriv (fun y ↦ (-log (1 - y)) + 2 * y / (1 - y)) y) / (1 - y) = (1 + y) / (1 - y) ^ 3 := by
  have hder : HasDerivAt (fun y ↦ (-log (1 - y)) + 2 * y / (1 - y)) _ y :=
    (((hasDerivAt_id' _).const_sub 1).log hne).fun_neg.fun_add (((hasDerivAt_id' _).const_mul 2).fun_div ((hasDerivAt_id' _).const_sub 1) hne)
  rw [hder.deriv]
  field_simp
  ring

/-- With Z = 1/(1−y)², the insertion work for a test disc of the particles' own radius r equals −log(1−y) + 2y/(1−y) + y/(1−y)². -/
theorem insertion_work_at_particle_radius (y r : ℝ) (hy : 0 < y) (hr : 0 < r) (hne : 1 - y ≠ 0) (hne1 : (1 - y) ^ 2 ≠ 0) :
    (-log (1 - y)) + 2 * π * (y / (π * r ^ 2)) * r * r / (1 - y) + π * (y / (π * r ^ 2)) * r ^ 2 / (1 - y) ^ 2 = (-log (1 - y)) + 2 * y / (1 - y) + y / (1 - y) ^ 2 := by
  field_simp

/-- With Z = 1/(1−y)², the insertion work formula at the mistaken test radius a minus that at the correct radius a − r equals 2y/(1−y) + y(2a/r − 1)/(1−y)². -/
theorem wrong_minus_correct_insertion_work (y r a wbad wgood : ℝ) (hy : 0 < y) (hr : 0 < r) (ha : 0 < a) (hne : 1 - y ≠ 0)
    (hne1 : (1 - y) ^ 2 ≠ 0)
    (ewbad : wbad = (-log (1 - y)) + 2 * π * (y / (π * r ^ 2)) * r * a / (1 - y) + π * (y / (π * r ^ 2)) * a ^ 2 / (1 - y) ^ 2)
    (ewgood : wgood = (-log (1 - y)) + 2 * π * (y / (π * r ^ 2)) * r * (a - r) / (1 - y) + π * (y / (π * r ^ 2)) * (a - r) ^ 2 / (1 - y) ^ 2) :
    wbad - wgood = 2 * y / (1 - y) + y * (2 * a / r - 1) / (1 - y) ^ 2 := by
  subst ewgood ewbad
  field_simp
  ring

end OpenProbabilityOfAPadUnder
